import Mathlib

/-!
# Stress, energy and slip in a cracked film on a stretched substrate

A linearly elastic film fragment lies on a substrate that is stretched along x. The fragment's edges carry no force, and it slips against the substrate over its whole width. The stress and slip profiles below are those of its right half, 0 < x < l.

hf is the film thickness, Yf the film's modulus for strain along x, ts the magnitude of the interfacial shear stress, l half the fragment's width, and x the position measured from its centre. es is an elastic strain of the film. Gs is the shear traction integrated from x to the right edge, ts·(l − x) in the right half. D is the uniform strain added to the substrate in one step, before which the film is stress-free. etent is the film's elastic strain after this step, ts·(l − x)/(Yf·hf). Slip is the substrate's displacement minus the film's during the step.
-/

open Real

namespace StressEnergyAndSlipInA

/-- The film stress ts·(l − x)/hf satisfies the force balance along x with a shear traction +ts: the thickness times the stress gradient, plus the traction, is zero. -/
theorem linear_stress_balances_interfacial_shear (hf ts l x : ℝ) (hhf : 0 < hf) (hts : 0 < ts) (hl : 0 < l) :
    hf * deriv (fun x ↦ ts * (l - x) / hf) x + ts = 0 := by
  have hder : HasDerivAt (fun x ↦ ts * (l - x) / hf) _ x :=
    (((hasDerivAt_id' _).const_sub l).const_mul ts).div_const hf
  rw [hder.deriv]
  field_simp
  ring

/-- The elastic energy per unit area of the film, minus Gs·es, equals a quadratic term centred on the strain Gs/(Yf·hf) minus Gs²/(2·Yf·hf), which does not depend on es. -/
theorem film_energy_complete_square (hf Yf es Gs : ℝ) (hhf : 0 < hf) (hYf : 0 < Yf) :
    Yf * hf * es ^ 2 / 2 - Gs * es = Yf * hf * (es - Gs / (Yf * hf)) ^ 2 / 2 - Gs ^ 2 / (2 * Yf * hf) := by
  field_simp
  ring

/-- The slip D·x − ts·(l·x − x²/2)/(Yf·hf) has a derivative with respect to x equal to the added substrate strain minus the film's elastic strain etent. -/
theorem slip_gradient_eq_substrate_strain_sub_film_strain (hf ts l Yf D x etent : ℝ) (hhf : 0 < hf) (hts : 0 < ts) (hl : 0 < l) (hYf : 0 < Yf)
    (hD : 0 < D) (eetent : etent = ts * (l - x) / (Yf * hf)) :
    deriv (fun x ↦ D * x - ts * (l * x - x ^ 2 / 2) / (Yf * hf)) x = D - etent := by
  subst eetent
  have hder : HasDerivAt (fun x ↦ D * x - ts * (l * x - x ^ 2 / 2) / (Yf * hf)) _ x :=
    ((hasDerivAt_id' _).const_mul D).fun_sub (((((hasDerivAt_id' _).const_mul l).fun_sub (((hasDerivAt_id' _).fun_pow 2).div_const 2)).const_mul ts).div_const (Yf * hf))
  rw [hder.deriv]
  ring

end StressEnergyAndSlipInA
